import Mathlib

/-!
# Elastic Cooling of Afterglow Electrons: Mass-Ratio Correction and Small Temperature Contrast

After a uniform plasma is switched off, its electrons (mass m, temperature Te, initially T0) exchange energy with atoms (mass M, density N, fixed temperature Tg) through elastic collisions alone. Both species are Maxwellian without drift, and the momentum-transfer cross section σ is constant.

In the first theorem, z = m/M and y = Te/Tg. The function √(1 + z/y)/(1 + z)² is the cooling rate divided by its leading-order form in m/M.

The second theorem uses the leading-order cooling law Te/Tg = ((1 + q)/(1 − q))², with q = e^(−x)(√(1 + d) − 1)/(√(1 + d) + 1). Here d = T0/Tg − 1 is the initial relative temperature difference, and x = at is the time t multiplied by the rate a = (8/3)(m/M)Nσ√(8kTg/(πm)), where k is the Boltzmann constant.
-/

open Real

namespace ElasticCoolingOfAfterglowElectronsMass

/-- At fixed Te/Tg, the derivative of the cooling-rate correction factor with respect to the mass ratio m/M, taken at m/M = 0, is −2 + Tg/(2Te). -/
theorem deriv_cooling_rate_factor_at_zero_mass_ratio (y : ℝ) (hy : 0 < y) (hne : (1 + 0) ^ 2 ≠ 0) :
    deriv (fun z ↦ √(1 + z / y) / (1 + z) ^ 2) 0 = (-2) + 1 / (2 * y) := by
  have hder : HasDerivAt (fun z ↦ √(1 + z / y) / (1 + z) ^ 2) _ 0 :=
    ((((hasDerivAt_id' _).div_const y).const_add 1).sqrt (by positivity)).fun_div (((hasDerivAt_id' _).const_add 1).fun_pow 2) (by positivity)
  rw [hder.deriv]
  simp
  ring

/-- At a fixed time t > 0, the derivative of Te/Tg with respect to the initial relative temperature difference, taken at T0 = Tg, is e^(−at). -/
theorem deriv_temperature_ratio_at_zero_initial_contrast (x : ℝ) (hx : 0 < x) (hne : 1 - (√(1 + 0) - 1) / (√(1 + 0) + 1) * exp (-x) ≠ 0)
    (hne1 : √(1 + 0) + 1 ≠ 0) :
    deriv (fun d ↦ ((1 + (√(1 + d) - 1) / (√(1 + d) + 1) * exp (-x)) / (1 - (√(1 + d) - 1) / (√(1 + d) + 1) * exp (-x))) ^ 2) 0 = exp (-x) := by
  have hder : HasDerivAt (fun d ↦ ((1 + (√(1 + d) - 1) / (√(1 + d) + 1) * exp (-x)) / (1 - (√(1 + d) - 1) / (√(1 + d) + 1) * exp (-x))) ^ 2) _ 0 :=
    ((((((((hasDerivAt_id' _).const_add 1).sqrt (by positivity)).sub_const 1).fun_div ((((hasDerivAt_id' _).const_add 1).sqrt (by positivity)).add_const 1) (by positivity)).mul_const (exp (-x))).const_add 1).fun_div (((((((hasDerivAt_id' _).const_add 1).sqrt (by positivity)).sub_const 1).fun_div ((((hasDerivAt_id' _).const_add 1).sqrt (by positivity)).add_const 1) (by positivity)).mul_const (exp (-x))).const_sub 1) (by positivity)).fun_pow 2
  rw [hder.deriv]
  ring

end ElasticCoolingOfAfterglowElectronsMass
